import Mathlib

/-!
# Energy barrier of a magnetic macrospin and the size dependence of its escape rate

A perpendicularly magnetised disc is treated as one rigid macrospin with volume V, magnetisation M and uniaxial anisotropy energy density K, at temperature T. An axial field B opposes the stored state. In the theorems, p = KV/kT is the anisotropy energy in units of the thermal energy kT, and b = B/Bk is the reduced field, with Bk = 2K/M.

With x the cosine of the angle between the moment and its stored direction, the energy divided by kT is U(x) = p(1 − x² + 2bx). For 0 < b < 1, the stored state x = 1 is a minimum and x = b is the barrier top. For high barriers, the Néel–Brown escape rate, taken as given, is Γ = C √p exp[−p(1 − b)²], where C is independent of V and T. Here log is the natural logarithm.
-/

open Real

namespace EnergyBarrierOfAMagneticMacrospin

/-- For positive b and p, the reduced energy difference U(b) − U(1) equals p(1 − b)². For b < 1, this is the barrier seen from the stored state, in units of kT. -/
theorem barrier_height_from_stored_state (b p : ℝ) (hb : 0 < b) (hp : 0 < p) :
    p * (1 - b ^ 2 + 2 * b * b) - p * (1 - 1 ^ 2 + 2 * b * 1) = p * (1 - b) ^ 2 := by
  ring

/-- For positive b and p, p times the derivative with respect to p of (ln p)/2 − p(1 − b)², at fixed b, equals 1/2 − p(1 − b)². The differentiated expression is ln(Γ/C), so this is the logarithmic slope d ln Γ/d ln p of the Néel–Brown rate at fixed b and C. -/
theorem logarithmic_slope_of_rate_in_reduced_anisotropy_energy (b p : ℝ) (hb : 0 < b) (hp : 0 < p) :
    p * deriv (fun p ↦ log p / 2 - p * (1 - b) ^ 2) p = 1 / 2 - p * (1 - b) ^ 2 := by
  have hder : HasDerivAt (fun p ↦ log p / 2 - p * (1 - b) ^ 2) _ p :=
    (((hasDerivAt_id' _).log (by positivity)).div_const 2).fun_sub ((hasDerivAt_id' _).mul_const ((1 - b) ^ 2))
  rw [hder.deriv]
  field_simp

end EnergyBarrierOfAMagneticMacrospin
